import Mathlib

/-!
# Potential of a floating guard ring: response to ring charge and doping

A one-sided p–n junction with a heavily doped p region ends at a plane. A thin floating ring lies in the uniform n material at distance s from it, within the depletion layer. The model is one-dimensional, with fully ionised donors and no mobile carriers in the depletion layer.

q is the elementary charge, n the donor density, ep the permittivity and v the total voltage across the depletion layer, built-in part included. W0 is the depletion width when the ring has no net charge, and vs = q·n·s²/(2·ep) is the total voltage at which the depletion edge reaches the ring. Measured from the p region, the potential of the uncharged ring is 2√(v·vs) − vs. At fixed v, its derivative with respect to the ring's net charge per area, taken at zero charge, is s/ep·(1 − s/W0).
-/

open Real

namespace PotentialOfAFloatingGuardRing

/-- The expression s/ep·(1 − s/W0) for the response of the ring potential to charge equals the reciprocal of a sum of two capacitances per area. These are ep/s, from the ring to the main junction, and ep/(W0 − s), from the ring to the depletion edge. -/
theorem charge_response_eq_inverse_sum_of_capacitances (q n ep s v W0 : ℝ) (hq : 0 < q) (hn : 0 < n) (hep : 0 < ep) (hs : 0 < s) (hv : 0 < v)
    (hne : ep / s + ep / (W0 - s) ≠ 0) (hne1 : W0 - s ≠ 0)
    (eW0 : W0 = √(2 * ep * v / (q * n))) :
    s / ep * (1 - s / W0) = 1 / (ep / s + ep / (W0 - s)) := by
  subst eW0
  grind

/-- The donor density times the derivative of the ring potential formula with respect to donor density, at fixed total voltage and spacing, equals √(v·vs) − vs. -/
theorem doping_sensitivity_of_ring_potential (q n ep s v vs : ℝ) (hq : 0 < q) (hn : 0 < n) (hep : 0 < ep) (hs : 0 < s) (hv : 0 < v)
    (evs : vs = q * n * s ^ 2 / (2 * ep)) :
    n * deriv (fun n ↦ 2 * √(v * (q * n * s ^ 2 / (2 * ep))) - q * n * s ^ 2 / (2 * ep)) n = √(v * vs) - vs := by
  subst evs
  have hder : HasDerivAt (fun n ↦ 2 * √(v * (q * n * s ^ 2 / (2 * ep))) - q * n * s ^ 2 / (2 * ep)) _ n :=
    (((((((hasDerivAt_id' _).const_mul q).mul_const (s ^ 2)).div_const (2 * ep)).const_mul v).sqrt (by positivity)).const_mul 2).fun_sub ((((hasDerivAt_id' _).const_mul q).mul_const (s ^ 2)).div_const (2 * ep))
  rw [hder.deriv]
  grind

end PotentialOfAFloatingGuardRing
